import Mathlib

/-!
# Easy-plane magnetic layer with a perpendicular spin polariser

A magnetic layer is treated as a single macrospin with constant magnetisation M. The component of its unit magnetisation vector along the film normal is u. The film plane is easy, with energy density M·B·u²/2, where B is the demagnetising field as a flux density. There is no applied field and no in-plane anisotropy. The effective field is minus the derivative of the energy density with respect to the unit magnetisation vector, divided by M.

A damping-like spin torque with constant torque field a and spin polarisation along the film normal acts on the layer; positive a pulls the magnetisation towards the positive normal. With the gyromagnetic ratio g and the Gilbert damping constant al, the Landau–Lifshitz–Gilbert equation gives the time derivative of u as g·(1 − u²)·(a − al·B·u)/(1 + al²). This expression is taken as the starting point here.
-/

open Real

namespace EasyPlaneMagneticLayerWithA

/-- The effective field along the film normal, obtained from the energy density M·B·u²/2, is −B·u. -/
theorem effective_field_along_normal (B M u : ℝ) (hB : 0 < B) (hM : 0 < M) :
    (-deriv (fun u ↦ M * B * u ^ 2 / 2) u) / M = (-B) * u := by
  have hder : HasDerivAt (fun u ↦ M * B * u ^ 2 / 2) _ u :=
    (((hasDerivAt_id' _).fun_pow 2).const_mul (M * B)).div_const 2
  rw [hder.deriv]
  field_simp
  ring

/-- Let u₀ = a/(al·B). The derivative with respect to u of the rate of change of u, taken at u₀, is −g·al·B·(1 − u₀²)/(1 + al²). -/
theorem slope_of_normal_component_rate_at_balance (g al B a : ℝ) (hg : 0 < g) (hal : 0 < al) (hB : 0 < B) (ha : 0 < a) :
    deriv (fun u ↦ g * (1 - u ^ 2) * (a - al * B * u) / (1 + al ^ 2)) (a / (al * B)) = (-g) * al * B * (1 - (a / (al * B)) ^ 2) / (1 + al ^ 2) := by
  have hder : HasDerivAt (fun u ↦ g * (1 - u ^ 2) * (a - al * B * u) / (1 + al ^ 2)) _ (a / (al * B)) :=
    (((((hasDerivAt_id' _).fun_pow 2).const_sub 1).const_mul g).fun_mul (((hasDerivAt_id' _).const_mul (al * B)).const_sub a)).div_const (1 + al ^ 2)
  rw [hder.deriv]
  field_simp
  ring

end EasyPlaneMagneticLayerWithA
